import Mathlib

/-!
# Contact melting of two solids: the two-site square-root growth law

Pure solids A and B touch above their eutectic temperature, and a liquid layer grows between them. The solids are mutually insoluble, atomic volumes are all equal, and the liquid is at rest, with constant interdiffusion coefficient Ds. Local equilibrium fixes the liquid's B fraction at c₁ on the A face and c₂ on the B face. Write p = c₁, q = 1 − c₂ and d = c₂ − c₁. The two-site model joins the faces by one diffusive link, with flux Ds·d/width. Melting unit volume of A consumes volume p of B; melting unit volume of B consumes volume q of A. At time t, ws = √(2·Ds·d·(1/p + 1/q)·t) is the layer width. For a continuous liquid, W is the width, y the melted thickness of A, and x the position from the original contact toward B. All quantities except x are positive.
-/

open Real

namespace ContactMeltingOfTwoSolidsThe

/-- The time derivative of the square-root width equals j/p + j/q, the sum of the melting speeds of A and B, where j = Ds·d/ws is the two-site flux. -/
theorem sqrt_width_grows_at_sum_of_melting_speeds (p q d Ds t ws : ℝ) (hp : 0 < p) (hq : 0 < q) (hd : 0 < d) (hDs : 0 < Ds) (ht : 0 < t)
    (ews : ws = √(2 * Ds * d * (1 / p + 1 / q) * t)) :
    deriv (fun t ↦ √(2 * Ds * d * (1 / p + 1 / q) * t)) t = Ds * d / ws / p + Ds * d / ws / q := by
  subst ews
  have hder : HasDerivAt (fun t ↦ √(2 * Ds * d * (1 / p + 1 / q) * t)) _ t :=
    ((hasDerivAt_id' _).const_mul (2 * Ds * d * (1 / p + 1 / q))).sqrt (by positivity)
  rw [hder.deriv]
  ring

/-- For the linear profile p + d·(x + y)/W of the B fraction, Ds times the derivative with respect to x equals the two-site flux Ds·d/W at every position. -/
theorem linear_profile_gives_two_site_flux (p d Ds W y x : ℝ) (hp : 0 < p) (hd : 0 < d) (hDs : 0 < Ds) (hW : 0 < W) (hy : 0 < y) :
    Ds * deriv (fun x ↦ p + d * (x + y) / W) x = Ds * d / W := by
  have hder : HasDerivAt (fun x ↦ p + d * (x + y) / W) _ x :=
    ((((hasDerivAt_id' _).add_const y).const_mul d).div_const W).const_add p
  rw [hder.deriv]
  ring

end ContactMeltingOfTwoSolidsThe
